import Mathlib

/-!
# Knudsen diffusion and reactant loss in a cylindrical hole

A dilute reactant gas enters a long circular cylindrical hole. Its molecules collide only with the wall and leave it by the cosine law, with thermal speeds and no memory of their arrival. On the bare wall, a molecule that strikes reacts irreversibly with a fixed probability and is otherwise re-emitted. The symbols are the hole diameter d, the mean thermal speed v of the molecules, and the initial sticking probability s, which is the reaction probability per collision with the bare wall. Between two wall collisions, the mean square displacement along the hole axis is 2d²/3 and the mean flight time is d/v. The wall area per unit volume of the hole is 4/d, and the number of collisions per unit wall area and time is v/4 times the number density of the gas.
-/

open Real

namespace KnudsenDiffusionAndReactantLossIn

/-- The mean square axial displacement per flight, 2d²/3, divided by twice the mean flight time d/v, equals the diffusivity dv/3. -/
theorem diffusivity_from_mean_square_displacement (d v : ℝ) (hd : 0 < d) (hv : 0 < v) :
    2 * d ^ 2 / 3 / (2 * d / v) = d * v / 3 := by
  field_simp

/-- The loss coefficient of the gas at the bare wall, (4/d)(v/4)s, divided by the diffusivity dv/3, equals 3s/d². -/
theorem bare_wall_loss_coefficient_div_diffusivity (d s v : ℝ) (hd : 0 < d) (hs : 0 < s) (hv : 0 < v) :
    4 / d * (v / 4) * s / (d * v / 3) = 3 * s / d ^ 2 := by
  field_simp

end KnudsenDiffusionAndReactantLossIn
